import Mathlib

/-!
# Constant-force propagator: the time-sliced classical path and the exponent of a product of Airy integrals

A nonrelativistic particle of mass ms moves under a constant force f > 0, in the potential −f·x, from xa to xb in time T. The path integral cuts T into n steps of duration dt = T/n. The positions xm, xj, xp are the values of the Newtonian path x(t) = xa + (xb − xa)t/T + f·t(t − T)/(2·ms) at t = (j − 1)·dt, j·dt, (j + 1)·dt. The theorems take j and n as positive reals.

The propagator's time Fourier transform at energy E is proportional to Ai(a)·Ai(b), where a = −(xa + E/f)/ℓ, b = −(xb + E/f)/ℓ and ℓ = (ħ²/(2·ms·f))^(1/3). This product is a double integral of exp[−i((u³ + v³)/3 + au + bv)] over u and v. The new variables are tau = u + v, which plays the role of the dimensionless time T·f·ℓ/ħ, and s = (u − v)/2.
-/

open Real

namespace ConstantForcePropagatorTheTimeSliced

/-- The Newtonian path, sampled at three consecutive times dt apart, satisfies the discrete form of Newton's law: the mass times the second difference of the position, divided by dt², equals the force. -/
theorem newtonian_path_solves_discrete_equation_of_motion (xa xb ms f T j n dt xj xm xp : ℝ) (hms : 0 < ms) (hf : 0 < f) (hT : 0 < T) (hj : 0 < j)
    (hn : 0 < n) (edt : dt = T / n)
    (exj : xj = xa + (xb - xa) * (j * dt) / T + f * (j * dt) * (j * dt - T) / (2 * ms))
    (exm : xm = xa + (xb - xa) * ((j - 1) * dt) / T + f * ((j - 1) * dt) * ((j - 1) * dt - T) / (2 * ms))
    (exp : xp = xa + (xb - xa) * ((j + 1) * dt) / T + f * ((j + 1) * dt) * ((j + 1) * dt - T) / (2 * ms)) :
    ms * (xp - 2 * xj + xm) / dt ^ 2 = f := by
  subst exp exm exj edt
  field_simp
  ring

/-- On the Newtonian path, the mean velocity in the step from j·dt to (j + 1)·dt equals the overall mean velocity (xb − xa)/T plus (f·dt/ms)(j + 1/2 − n/2). -/
theorem step_velocity_on_newtonian_path (xa xb ms f T j n dt xj xp : ℝ) (hms : 0 < ms) (hf : 0 < f) (hT : 0 < T) (hj : 0 < j)
    (hn : 0 < n) (edt : dt = T / n)
    (exj : xj = xa + (xb - xa) * (j * dt) / T + f * (j * dt) * (j * dt - T) / (2 * ms))
    (exp : xp = xa + (xb - xa) * ((j + 1) * dt) / T + f * ((j + 1) * dt) * ((j + 1) * dt - T) / (2 * ms)) :
    (xp - xj) / dt = (xb - xa) / T + f * dt / ms * (j + 1 / 2 - n / 2) := by
  subst exp exj edt
  field_simp
  ring

/-- For real s and real tau > 0, substituting u = tau/2 + s and v = tau/2 − s turns the expression (u³ + v³)/3 + au + bv in the exponent of the Airy product into tau³/12 + tau·(a + b)/2 + tau·s² + (a − b)·s, which is quadratic in s. -/
theorem airy_product_exponent_is_quadratic_in_half_difference (s a b tau : ℝ) (htau : 0 < tau) :
    ((tau / 2 + s) ^ 3 + (tau / 2 - s) ^ 3) / 3 + a * (tau / 2 + s) + b * (tau / 2 - s) = tau ^ 3 / 12 + tau * (a + b) / 2 + tau * s ^ 2 + (a - b) * s := by
  ring

end ConstantForcePropagatorTheTimeSliced
